import Mathlib

/-!
# Relative error and energy cost of Mitchell's logarithmic multiplier

Mitchell's multiplier approximates the product of A = 2^a(1+x) and B = 2^b(1+y), with integer exponents and fractions x, y in [0,1). With s = x+y, it returns M = 2^(a+b)·(1+s) if s<1 (no carry) and M = 2^(a+b)·2s otherwise (carry). The relative error 1−M/(AB) is e1 without carry, e2 with carry, and ridge on the carry line y = 1−x. For given x and error level z, ylo and yhi are the values of y at which the no-carry and carry error formulas, respectively, equal z.

The cost model takes energy per product as proportional to the number of one-bit adder cells. With t retained fraction bits and ww exponent bits, Mitchell's multiplier uses t+2·ww cells and an array multiplier t(t+1)+2·ww. Q is the array's energy divided by that of Mitchell's multiplier.
-/

open Real

namespace RelativeErrorAndEnergyCostOf

/-- For positive fractions x and y, the no-carry relative error 1 − (1+x+y)/((1+x)(1+y)) equals xy/((1+x)(1+y)). -/
theorem relative_error_without_carry (x y e1 : ℝ) (hx : 0 < x) (hy : 0 < y) (ee1 : e1 = x * y / ((1 + x) * (1 + y))) :
    1 - (1 + x + y) / ((1 + x) * (1 + y)) = e1 := by
  subst ee1
  field_simp
  ring

/-- For positive fractions x and y, the relative error with carry, 1 − 2(x+y)/((1+x)(1+y)), equals (1−x)(1−y)/((1+x)(1+y)). -/
theorem relative_error_with_carry (x y e2 : ℝ) (hx : 0 < x) (hy : 0 < y)
    (ee2 : e2 = (1 - x) * (1 - y) / ((1 + x) * (1 + y))) :
    1 - 2 * (x + y) / ((1 + x) * (1 + y)) = e2 := by
  subst ee2
  field_simp
  ring

/-- At equal fractions x = y = s/2 with s > 0, the no-carry error formula equals (s/(2+s))². -/
theorem no_carry_error_at_equal_fractions (s : ℝ) (hs : 0 < s) :
    s / 2 * (s / 2) / ((1 + s / 2) * (1 + s / 2)) = (s / (2 + s)) ^ 2 := by
  field_simp

/-- At equal fractions x = y = s/2 with s > 0, the carry error formula equals ((2−s)/(2+s))². -/
theorem carry_error_at_equal_fractions (s : ℝ) (hs : 0 < s) :
    (1 - s / 2) * (1 - s / 2) / ((1 + s / 2) * (1 + s / 2)) = ((2 - s) / (2 + s)) ^ 2 := by
  field_simp

/-- On the carry line y = 1−x, the no-carry error formula equals x(1−x)/(2 + x(1−x)), for x > 0 and nonzero denominators. -/
theorem error_on_carry_line (x ridge : ℝ) (hx : 0 < x) (hne : 2 + x * (1 - x) ≠ 0)
    (hne1 : (1 + x) * (1 + (1 - x)) ≠ 0) (eridge : ridge = x * (1 - x) / (2 + x * (1 - x))) :
    x * (1 - x) / ((1 + x) * (1 + (1 - x))) = ridge := by
  subst eridge
  ring

/-- For positive x and z and nonzero denominators, the no-carry error formula takes the value z at y = ylo = z(1+x)/(x − z(1+x)). -/
theorem no_carry_error_eq_level_at_ylo (x z ylo : ℝ) (hx : 0 < x) (hz : 0 < z) (hne : x - z * (1 + x) ≠ 0)
    (hne1 : (1 + x) * (1 + ylo) ≠ 0) (eylo : ylo = z * (1 + x) / (x - z * (1 + x))) :
    x * ylo / ((1 + x) * (1 + ylo)) = z := by
  subst eylo
  grind

/-- For positive x and z and nonzero denominators, the carry error formula takes the value z at y = yhi = (1 − x − z(1+x))/(1 − x + z(1+x)). -/
theorem carry_error_eq_level_at_yhi (x z yhi : ℝ) (hx : 0 < x) (hz : 0 < z) (hne : 1 - x + z * (1 + x) ≠ 0)
    (hne1 : (1 + x) * (1 + yhi) ≠ 0)
    (eyhi : yhi = (1 - x - z * (1 + x)) / (1 - x + z * (1 + x))) :
    (1 - x) * (1 - yhi) / ((1 + x) * (1 + yhi)) = z := by
  subst eyhi
  grind

/-- For positive t and ww, the model's energy ratio Q = (t(t+1) + 2·ww)/(t + 2·ww) of the array to Mitchell's multiplier equals 1 + t²/(t + 2·ww). -/
theorem array_to_mitchell_energy_ratio (t ww Q : ℝ) (ht : 0 < t) (hww : 0 < ww) (eQ : Q = (t * (t + 1) + 2 * ww) / (t + 2 * ww)) :
    Q = 1 + t ^ 2 / (t + 2 * ww) := by
  subst eQ
  field_simp
  ring

end RelativeErrorAndEnergyCostOf
